import Mathlib

/-!
# Bond and Pauli repulsion energies of two overlapping orbitals

Two equal centres at a fixed distance carry real normalised orbitals a and b with overlap s, 0 < s < 1. The n-electron Hamiltonian is a sum of effective spin-free one-electron operators h, with the same h, a and b for all states. With α = h_aa = h_bb, the symbol bt is the reduced resonance integral β = h_ab − sα. Energies are measured from nα.

The theorems are algebraic relations that take these energy formulas as hypotheses:
e1 = β/(1+s), the bonding orbital or one-electron bond;
em = −β/(1−s), the antibonding orbital;
eS = 2βs/(1+s²), the covalent (Heitler–London) singlet pair;
eT = −2βs/(1−s²), the triplet (Pauli repulsion);
e3 = β(1−3s)/(1−s²), the resonating three-electron bond.
-/

open Real

namespace BondAndPauliRepulsionEnergiesOf

/-- The triplet energy minus the covalent singlet energy is −4βs/(1−s⁴). -/
theorem triplet_singlet_separation (s bt eS eT : ℝ) (hs : 0 < s) (hne : 1 - s ^ 2 ≠ 0) (hne1 : 1 - s ^ 4 ≠ 0)
    (eeS : eS = 2 * bt * s / (1 + s ^ 2)) (eeT : eT = (-2) * bt * s / (1 - s ^ 2)) :
    eT - eS = (-4) * bt * s / (1 - s ^ 4) := by
  subst eeT eeS
  field_simp
  ring

/-- The bonding and antibonding orbital energies add up to the triplet energy. -/
theorem triplet_energy_eq_bonding_plus_antibonding (s bt e1 eT em : ℝ) (hs : 0 < s) (hne : 1 - s ^ 2 ≠ 0) (hne1 : 1 - s ≠ 0)
    (ee1 : e1 = bt / (1 + s)) (eeT : eT = (-2) * bt * s / (1 - s ^ 2))
    (eem : em = (-bt) / (1 - s)) :
    e1 + em = eT := by
  subst eem eeT ee1
  field_simp
  ring

/-- Twice the bonding orbital energy plus the antibonding orbital energy equals the energy of the resonating three-electron bond. -/
theorem three_electron_energy_eq_twice_bonding_plus_antibonding (s bt e1 e3 em : ℝ) (hs : 0 < s) (hne : 1 - s ^ 2 ≠ 0) (hne1 : 1 - s ≠ 0)
    (ee1 : e1 = bt / (1 + s)) (ee3 : e3 = bt * (1 - 3 * s) / (1 - s ^ 2))
    (eem : em = (-bt) / (1 - s)) :
    2 * e1 + em = e3 := by
  subst eem ee3 ee1
  field_simp
  ring

/-- The covalent pair energy is the sum of the bonding and antibonding orbital energies multiplied by (1+s)²/(1+s²) and (1−s)²/(1+s²), respectively. -/
theorem covalent_pair_energy_eq_weighted_orbital_energies (s bt e1 eS em : ℝ) (hs : 0 < s) (hne : 1 - s ≠ 0) (ee1 : e1 = bt / (1 + s))
    (eeS : eS = 2 * bt * s / (1 + s ^ 2)) (eem : em = (-bt) / (1 - s)) :
    ((1 + s) ^ 2 * e1 + (1 - s) ^ 2 * em) / (1 + s ^ 2) = eS := by
  subst eem eeS ee1
  field_simp
  ring

/-- The covalent pair energy minus twice the bonding orbital energy is −2β(1−s)/((1+s)(1+s²)). -/
theorem covalent_pair_energy_minus_twice_bonding (s bt e1 eS : ℝ) (hs : 0 < s) (ee1 : e1 = bt / (1 + s))
    (eeS : eS = 2 * bt * s / (1 + s ^ 2)) :
    eS - 2 * e1 = (-2) * bt * (1 - s) / ((1 + s) * (1 + s ^ 2)) := by
  subst eeS ee1
  field_simp
  ring

/-- At the same β and s, and for a nonzero one-electron bond energy, the ratio of the covalent pair energy to the one-electron bond energy is 2s(1+s)/(1+s²). -/
theorem covalent_pair_to_one_electron_bond_ratio (s bt e1 eS : ℝ) (hs : 0 < s) (hne : e1 ≠ 0) (ee1 : e1 = bt / (1 + s))
    (eeS : eS = 2 * bt * s / (1 + s ^ 2)) :
    eS / e1 = 2 * s * (1 + s) / (1 + s ^ 2) := by
  subst eeS ee1
  grind

end BondAndPauliRepulsionEnergiesOf
